import Mathlib

/-!
# Sheath edge of a plasma with Boltzmann negative ions

A plasma contains electrons, singly charged negative ions and one species of cold, singly charged positive ion. Electrons and negative ions follow Boltzmann's law with temperatures Tₑ and T₋, given as energies. The plasma is quasi-neutral up to the sheath edge, and the sheath is collisionless and free of ionization.

G is Tₑ/T₋, and a is the ratio of negative-ion to electron density at the edge. b is Mu²/Tₑ for positive ions of mass M entering the sheath at speed u, and x is the further potential drop beyond the edge in units of Tₑ/e.

For the bulk density ratio α₀ of negative ions to electrons, the positive ions are assumed to fall freely from rest in the bulk and to reach the edge at the Bohm speed, where Mu²/Tₑ = (1 + a)/(1 + G·a). Then ln α₀ = ln a + (G − 1)(1 + a)/(2(1 + G·a)).
-/

open Real

namespace SheathEdgeOfAPlasmaWith

/-- The derivative of the space charge density, in units of e times the electron density at the edge, with respect to the potential drop x is 1 + G·a − (1 + a)/b at the sheath edge. -/
theorem deriv_charge_density_at_sheath_edge (a G b : ℝ) (ha : 0 < a) (hG : 0 < G) (hb : 0 < b) (hne : √(1 + 2 * 0 / b) ≠ 0) :
    deriv (fun x ↦ (1 + a) / √(1 + 2 * x / b) - exp (-x) - a * exp ((-G) * x)) 0 = 1 + G * a - (1 + a) / b := by
  have hder : HasDerivAt (fun x ↦ (1 + a) / √(1 + 2 * x / b) - exp (-x) - a * exp ((-G) * x)) _ 0 :=
    (((hasDerivAt_const _ (1 + a)).fun_div (((((hasDerivAt_id' _).const_mul 2).div_const b).const_add 1).sqrt (by positivity)) (by positivity)).fun_sub (hasDerivAt_id' _).fun_neg.exp).fun_sub (((hasDerivAt_id' _).const_mul (-G)).exp.const_mul a)
  rw [hder.deriv]
  simp
  ring

/-- The logarithmic slope d ln α₀/d ln a of the bulk density ratio with respect to the edge density ratio, at fixed G, is 1 − (G − 1)²a/(2(1 + G·a)²). -/
theorem log_slope_of_bulk_ratio_in_edge_ratio (a G : ℝ) (ha : 0 < a) (hG : 0 < G) :
    a * deriv (fun a ↦ log a + (G - 1) * (1 + a) / (2 * (1 + G * a))) a = 1 - (G - 1) ^ 2 * a / (2 * (1 + G * a) ^ 2) := by
  have hder : HasDerivAt (fun a ↦ log a + (G - 1) * (1 + a) / (2 * (1 + G * a))) _ a :=
    ((hasDerivAt_id' _).log (by positivity)).fun_add ((((hasDerivAt_id' _).const_add 1).const_mul (G - 1)).fun_div ((((hasDerivAt_id' _).const_mul G).const_add 1).const_mul 2) (by positivity))
  rw [hder.deriv]
  field_simp
  ring

end SheathEdgeOfAPlasmaWith
